import Mathlib

/-!
# Sputtering through a planar surface barrier: escape fraction and energy spectrum

A steady, isotropic collision cascade sends atoms to a flat surface with the flux spectrum A/E², where E is the kinetic energy inside and A > 0 is a constant. A planar barrier of height w > 0 passes an atom if E cos²θ > w, with θ measured from the outward normal, and takes the energy w from it. The symbol t = E − w > 0 is the energy of the escaped atom, and y = √(w/E) is the cosine of the escape cone's half-angle. Weighting directions by their flux, proportional to cos θ, gives the correct passed fraction 1 − y² = 1 − w/E. Weighting by solid angle alone gives the wrong fraction 1 − y. The theorems are algebra and calculus steps that start from these expressions.
-/

open Real

namespace SputteringThroughAPlanarSurfaceBarrier

/-- For y > 0 with 1 − y² ≠ 0, the wrong solid-angle fraction 1 − y divided by the correct flux-weighted fraction 1 − y² equals 1/(1 + y). -/
theorem solid_angle_fraction_div_flux_weighted_fraction (y : ℝ) (hy : 0 < y) (hne : 1 - y ^ 2 ≠ 0) :
    (1 - y) / (1 - y ^ 2) = 1 / (1 + y) := by
  field_simp
  ring

/-- At the inside energy t + w, the arrival spectrum A/(t + w)² times the passed fraction 1 − w/(t + w) equals A t/(t + w)³, the spectrum of the sputtered atoms. -/
theorem arrival_spectrum_mul_passed_fraction_eq_sputtered_spectrum (t w A : ℝ) (ht : 0 < t) (hw : 0 < w) (hA : 0 < A) :
    A / (t + w) ^ 2 * (1 - w / (t + w)) = A * t / (t + w) ^ 3 := by
  field_simp
  ring

/-- The derivative of the sputtered spectrum A t/(t + w)³ with respect to the outside energy t is A (w − 2t)/(t + w)⁴. -/
theorem deriv_sputtered_spectrum (t w A : ℝ) (ht : 0 < t) (hw : 0 < w) (hA : 0 < A) :
    deriv (fun t ↦ A * t / (t + w) ^ 3) t = A * (w - 2 * t) / (t + w) ^ 4 := by
  have hder : HasDerivAt (fun t ↦ A * t / (t + w) ^ 3) _ t :=
    ((hasDerivAt_id' _).const_mul A).fun_div (((hasDerivAt_id' _).add_const w).fun_pow 3) (by positivity)
  rw [hder.deriv]
  field_simp
  ring

end SputteringThroughAPlanarSurfaceBarrier
